import Mathlib

/-!
# Effective charge of a colloidal sphere in the cell model

A uniformly and positively charged sphere of radius rp sits at the centre of a neutral spherical cell of radius rc. The cell exchanges monovalent point ions with a reservoir. The reduced potential φ = eψ/(k_BT), zero in the reservoir, obeys the Poisson–Boltzmann equation, which is linearised about the value φ_R > 0 at the cell edge. Here t = tanh φ_R and k = κ √(cosh φ_R), where κ² = 8π l_B n_s, l_B is the Bjerrum length and n_s is the reservoir number density of cations and of anions. The function of r being differentiated is the linearised potential minus φ_R, at distance r from the centre. The effective charge number Z_eff is defined by Gauss's law from the slope of this function at the sphere: l_B Z_eff is −rp² times that slope.
-/

open Real

namespace EffectiveChargeOfAColloidalSphere

/-- The derivative of the linearised potential with respect to r is zero at the cell edge, r = rc. -/
theorem linearised_potential_slope_zero_at_cell_edge (rc k t : ℝ) (hrc : 0 < rc) (hk : 0 < k) (ht : 0 < t) :
    deriv (fun r ↦ t * ((k * rc * cosh (k * (rc - r)) - sinh (k * (rc - r))) / (k * r) - 1)) rc = 0 := by
  have hder : HasDerivAt (fun r ↦ t * ((k * rc * cosh (k * (rc - r)) - sinh (k * (rc - r))) / (k * r) - 1)) _ rc :=
    (((((((hasDerivAt_id' _).const_sub rc).const_mul k).cosh.const_mul (k * rc)).fun_sub (((hasDerivAt_id' _).const_sub rc).const_mul k).sinh).fun_div ((hasDerivAt_id' _).const_mul k) (by positivity)).sub_const 1).const_mul t
  rw [hder.deriv]
  simp only [Real.sinh_eq, Real.cosh_eq, Real.tanh_eq_sinh_div_cosh]
  field_simp
  ring

/-- The product l_B Z_eff, written as −rp² times the slope of the linearised potential at the sphere surface, equals a closed expression in the sphere radius, the cell radius, k and t. -/
theorem bjerrum_length_mul_effective_charge_eq (rp rc k t : ℝ) (hrp : 0 < rp) (hrc : 0 < rc) (hk : 0 < k) (ht : 0 < t) :
    -(rp ^ 2 * deriv (fun r ↦ t * ((k * rc * cosh (k * (rc - r)) - sinh (k * (rc - r))) / (k * r) - 1)) rp) = t / k * ((k ^ 2 * rp * rc - 1) * sinh (k * (rc - rp)) + k * (rc - rp) * cosh (k * (rc - rp))) := by
  have hder : HasDerivAt (fun r ↦ t * ((k * rc * cosh (k * (rc - r)) - sinh (k * (rc - r))) / (k * r) - 1)) _ rp :=
    (((((((hasDerivAt_id' _).const_sub rc).const_mul k).cosh.const_mul (k * rc)).fun_sub (((hasDerivAt_id' _).const_sub rc).const_mul k).sinh).fun_div ((hasDerivAt_id' _).const_mul k) (by positivity)).sub_const 1).const_mul t
  rw [hder.deriv]
  field_simp
  ring

end EffectiveChargeOfAColloidalSphere
